import Mathlib

/-!
# Radial Dirac functions near a supercritical point charge

A spin-1/2 particle obeys the Dirac equation in the static potential −ξ/r of a point charge, with ξ = Zα and ħ = c = 1. Near the origin, dropping the energy and mass terms leaves the leading equations for the upper and lower radial functions G and F:
r dG/dr = −κG + ξF,  r dF/dr = −ξG + κF.
The coupling is supercritical, ξ > |κ|. In the theorems, r > 0 is the radius, ms > 0 the mass, kap the Dirac quantum number κ (here any real number), and gs > 0 is g = √(ξ² − κ²), so that √(gs² + kap²) is ξ. The symbol du is a constant real phase δ. With θ = g ln(ms·r) + δ, the theorems check that G = sin θ and F = (g cos θ + κ sin θ)/ξ solve the leading equations.
-/

open Real

namespace RadialDiracFunctionsNearASupercritical

/-- For G = sin θ, the derivative r dG/dr equals −κG + ξF, with ξF written out as g cos θ + κ sin θ. This is the first leading radial equation near the origin. -/
theorem log_periodic_solution_satisfies_first_leading_equation (r ms gs kap du : ℝ) (hr : 0 < r) (hms : 0 < ms) (hgs : 0 < gs) :
    r * deriv (fun r ↦ sin (gs * log (ms * r) + du)) r = (-kap) * sin (gs * log (ms * r) + du) + (gs * cos (gs * log (ms * r) + du) + kap * sin (gs * log (ms * r) + du)) := by
  have hder : HasDerivAt (fun r ↦ sin (gs * log (ms * r) + du)) _ r :=
    (((((hasDerivAt_id' _).const_mul ms).log (by positivity)).const_mul gs).add_const du).sin
  rw [hder.deriv]
  field_simp
  ring

/-- For G = sin θ and F = (g cos θ + κ sin θ)/ξ with ξ = √(g² + κ²), the derivative r dF/dr equals −ξG + κF. This is the second leading radial equation near the origin. -/
theorem log_periodic_solution_satisfies_second_leading_equation (r ms gs kap du : ℝ) (hr : 0 < r) (hms : 0 < ms) (hgs : 0 < gs)
    (hne : √(gs ^ 2 + kap ^ 2) ≠ 0) :
    r * deriv (fun r ↦ (gs * cos (gs * log (ms * r) + du) + kap * sin (gs * log (ms * r) + du)) / √(gs ^ 2 + kap ^ 2)) r = (-√(gs ^ 2 + kap ^ 2)) * sin (gs * log (ms * r) + du) + kap * (gs * cos (gs * log (ms * r) + du) + kap * sin (gs * log (ms * r) + du)) / √(gs ^ 2 + kap ^ 2) := by
  have hder : HasDerivAt (fun r ↦ (gs * cos (gs * log (ms * r) + du) + kap * sin (gs * log (ms * r) + du)) / √(gs ^ 2 + kap ^ 2)) _ r :=
    (((((((hasDerivAt_id' _).const_mul ms).log (by positivity)).const_mul gs).add_const du).cos.const_mul gs).fun_add ((((((hasDerivAt_id' _).const_mul ms).log (by positivity)).const_mul gs).add_const du).sin.const_mul kap)).div_const (√(gs ^ 2 + kap ^ 2))
  rw [hder.deriv]
  field_simp
  rw [Real.sq_sqrt (by positivity)]
  ring

end RadialDiracFunctionsNearASupercritical
